import Mathlib

/-!
# Starved core in zero-order tungsten deposition between stacked wafers

Tungsten is deposited from dilute WF₆ on stacked wafers of radius R, separated by gaps of width ds. WF₆ diffuses inward with coefficient Ds, steadily, isothermally and axisymmetrically, without bulk flow. Each face consumes θ·ws molecules per area and time, with θ = 1 wherever WF₆ is present. The starvation number is Ph = ws·R²/(2·Ds·ds·cₑ), where cₑ is the rim density. For Ph > 1 a core of radius ps stays bare; x = ps²/R² is its area fraction. With u = r²/R² at radius r, and y the density divided by cₑ, the diffusion balance is u·dy/du = Ph·∫₀ᵘθ dv.

A two-site model represents a central disc and an outer ring of equal area by one site each; tII is θ at the inner site when it is starved and the outer site has θ = 1. log is the natural logarithm.
-/

open Real

namespace StarvedCoreInZeroOrderTungsten

/-- The profile y = 1 − Ph·(1 − u) satisfies u·dy/du = Ph·u, the diffusion balance for a wafer coated everywhere at the full rate. -/
theorem coreless_profile_satisfies_diffusion_balance (u Ph : ℝ) (hu : 0 < u) (hPh : 0 < Ph) :
    u * deriv (fun u ↦ 1 - Ph * (1 - u)) u = Ph * u := by
  have hder : HasDerivAt (fun u ↦ 1 - Ph * (1 - u)) _ u :=
    (((hasDerivAt_id' _).const_sub 1).const_mul Ph).const_sub 1
  rw [hder.deriv]
  ring

/-- The profile y = Ph·(u − x − x·log(u/x)) satisfies u·dy/du = Ph·(u − x), the diffusion balance in the coated ring outside a bare core of area fraction x. -/
theorem ring_profile_satisfies_diffusion_balance (u Ph x : ℝ) (hu : 0 < u) (hPh : 0 < Ph) (hx : 0 < x) :
    u * deriv (fun u ↦ Ph * (u - x - x * log (u / x))) u = Ph * (u - x) := by
  have hder : HasDerivAt (fun u ↦ Ph * (u - x - x * log (u / x))) _ u :=
    (((hasDerivAt_id' _).sub_const x).fun_sub ((((hasDerivAt_id' _).div_const x).log (by positivity)).const_mul x)).const_mul Ph
  rw [hder.deriv]
  field_simp

/-- The density profile of the coated ring, written in the radius r as ws/(2·Ds·ds)·(r² − ps² − 2·ps²·log(r/ps)), is zero at the core edge r = ps. -/
theorem ring_density_vanishes_at_core_edge (ps ws Ds ds : ℝ) (hps : 0 < ps) (hws : 0 < ws) (hDs : 0 < Ds) (hds : 0 < ds) :
    ws / (2 * Ds * ds) * (ps ^ 2 - ps ^ 2 - 2 * ps ^ 2 * log (ps / ps)) = 0 := by
  norm_num

/-- The function 1 − x + x·log x, which the rim condition y(1) = 1 equates to 1/Ph, has derivative log x with respect to the core area fraction x, for x > 0. -/
theorem rim_condition_function_has_derivative_log (x : ℝ) (hx : 0 < x) :
    deriv (fun x ↦ 1 - x + x * log x) x = log x := by
  have hder : HasDerivAt (fun x ↦ 1 - x + x * log x) _ x :=
    ((hasDerivAt_id' _).const_sub 1).fun_add ((hasDerivAt_id' _).fun_mul ((hasDerivAt_id' _).log (by positivity)))
  rw [hder.deriv]
  field_simp
  ring

/-- If the inner site has θ equal to tII = (2/Ph − (1 − log 2))/(1 + log 2) and the outer site has θ = 1, their mean, the effectiveness factor of the two-site model, is (log 2 + 1/Ph)/(1 + log 2). -/
theorem two_site_mean_rate_with_inner_site_starved (Ph tII : ℝ) (hPh : 0 < Ph) (hne : 1 + log 2 ≠ 0)
    (etII : tII = (2 / Ph - (1 - log 2)) / (1 + log 2)) :
    (1 + tII) / 2 = (log 2 + 1 / Ph) / (1 + log 2) := by
  subst etII
  field_simp
  ring

end StarvedCoreInZeroOrderTungsten
